import Mathlib

/-!
# Dimer share and total pressure of a saturated vapour of atoms and dimers

The pure melt of an elemental semiconductor A is in equilibrium with its vapour of atoms A and dimers A₂ at the absolute temperature t. The gases are ideal, the chemical potential of the melt depends on temperature alone, and the enthalpies are constant. h1s is the enthalpy of vaporisation to atoms, per mole of atoms, divided by the gas constant. ds is the enthalpy of dissociation A₂ → A + A in the gas, per mole of dimers, divided by the gas constant. The partial pressures are q1 = A1·exp(−h1s/t) for the atoms and q2 = A2·exp(−(2·h1s − ds)/t) for the dimers, with prefactors A1 and A2 that do not depend on temperature. These two pressure laws are premises. xs = q2/(q1 + q2) is the dimer share, the mole fraction of dimers in the vapour.
-/

open Real

namespace DimerShareAndTotalPressureOf

/-- The derivative of the dimer share of the saturated vapour with respect to temperature is xs·(1 − xs)·(h1s − ds)/t². -/
theorem deriv_dimer_share_saturated_vapour (t A1 A2 h1s ds q1 q2 xs : ℝ) (ht : 0 < t) (hA1 : 0 < A1) (hA2 : 0 < A2) (hh1s : 0 < h1s)
    (hds : 0 < ds) (eq1 : q1 = A1 * exp ((-h1s) / t))
    (eq2 : q2 = A2 * exp ((-(2 * h1s - ds)) / t)) (exs : xs = q2 / (q1 + q2)) :
    deriv (fun t ↦ A2 * exp ((-(2 * h1s - ds)) / t) / (A1 * exp ((-h1s) / t) + A2 * exp ((-(2 * h1s - ds)) / t))) t = xs * (1 - xs) * (h1s - ds) / t ^ 2 := by
  subst exs eq2 eq1
  have hder : HasDerivAt (fun t ↦ A2 * exp ((-(2 * h1s - ds)) / t) / (A1 * exp ((-h1s) / t) + A2 * exp ((-(2 * h1s - ds)) / t))) _ t :=
    (((hasDerivAt_const _ (-(2 * h1s - ds))).fun_div (hasDerivAt_id' _) (by positivity)).exp.const_mul A2).fun_div ((((hasDerivAt_const _ (-h1s)).fun_div (hasDerivAt_id' _) (by positivity)).exp.const_mul A1).fun_add (((hasDerivAt_const _ (-(2 * h1s - ds))).fun_div (hasDerivAt_id' _) (by positivity)).exp.const_mul A2)) (by positivity)
  rw [hder.deriv]
  field_simp
  ring

/-- The derivative of the logarithm of the total pressure of the saturated vapour with respect to temperature is ((1 + xs)·h1s − xs·ds)/t². -/
theorem deriv_log_total_pressure_saturated_vapour (t A1 A2 h1s ds q1 q2 xs : ℝ) (ht : 0 < t) (hA1 : 0 < A1) (hA2 : 0 < A2) (hh1s : 0 < h1s)
    (hds : 0 < ds) (eq1 : q1 = A1 * exp ((-h1s) / t))
    (eq2 : q2 = A2 * exp ((-(2 * h1s - ds)) / t)) (exs : xs = q2 / (q1 + q2)) :
    deriv (fun t ↦ log (A1 * exp ((-h1s) / t) + A2 * exp ((-(2 * h1s - ds)) / t))) t = ((1 + xs) * h1s - xs * ds) / t ^ 2 := by
  subst exs eq2 eq1
  have hder : HasDerivAt (fun t ↦ log (A1 * exp ((-h1s) / t) + A2 * exp ((-(2 * h1s - ds)) / t))) _ t :=
    ((((hasDerivAt_const _ (-h1s)).fun_div (hasDerivAt_id' _) (by positivity)).exp.const_mul A1).fun_add (((hasDerivAt_const _ (-(2 * h1s - ds))).fun_div (hasDerivAt_id' _) (by positivity)).exp.const_mul A2)).log (by positivity)
  rw [hder.deriv]
  field_simp
  ring

end DimerShareAndTotalPressureOf
